import Mathlib

/-!
# Discharge of a floating reverse-biased junction with load capacitance and diffusion current

An abrupt one-sided junction of area A, doping N and permittivity ε discharges on a floating node. In the depletion approximation its total potential V, built-in part included, varies as the square of the depletion width W. Pairs are generated uniformly at the rate nᵢ/τ per volume and collected at once. A constant load capacitance C and a constant diffusion current density J are added.

x is the width W/W₀ relative to its initial value W₀, and u is the scaled time nᵢt/(Nτ). In the first theorem l = CW₀/(εA) is the load group and d = Jτ/(qnᵢW₀) the diffusion group, with q the elementary charge. In the second, ep scales both groups together: they are ep·l and ep·d.
-/

open Real

namespace DischargeOfAFloatingReverseBiased

/-- The scaled time at which the depletion width has fallen to the fraction x of its initial value, l(1 − x) − (1 − l·d)·ln((x + d)/(1 + d)), has the derivative −(1 + l·x)/(x + d) with respect to x. -/
theorem deriv_scaled_time_wrt_relative_width (x l d : ℝ) (hx : 0 < x) (hl : 0 < l) (hd : 0 < d) :
    deriv (fun x ↦ l * (1 - x) - (1 - l * d) * log ((x + d) / (1 + d))) x = (-(1 + l * x)) / (x + d) := by
  have hder : HasDerivAt (fun x ↦ l * (1 - x) - (1 - l * d) * log ((x + d) / (1 + d))) _ x :=
    (((hasDerivAt_id' _).const_sub 1).const_mul l).fun_sub (((((hasDerivAt_id' _).add_const d).div_const (1 + d)).log (by positivity)).const_mul (1 - l * d))
  rw [hder.deriv]
  field_simp
  ring

/-- Let the relative depletion width be exp(−u) + ep·(1 − exp(−u))·(l·exp(−u) − d). Its square, the relative potential V/V(0), then has the derivative 2·exp(−u)·(1 − exp(−u))·(l·exp(−u) − d) with respect to ep at ep = 0. -/
theorem first_order_coefficient_of_potential_from_width (u l d : ℝ) (hu : 0 < u) (hl : 0 < l) (hd : 0 < d) :
    deriv (fun ep ↦ (exp (-u) + ep * (1 - exp (-u)) * (l * exp (-u) - d)) ^ 2) 0 = 2 * exp (-u) * (1 - exp (-u)) * (l * exp (-u) - d) := by
  have hder : HasDerivAt (fun ep ↦ (exp (-u) + ep * (1 - exp (-u)) * (l * exp (-u) - d)) ^ 2) _ 0 :=
    ((((hasDerivAt_id' _).mul_const (1 - exp (-u))).mul_const (l * exp (-u) - d)).const_add (exp (-u))).fun_pow 2
  rw [hder.deriv]
  ring

end DischargeOfAFloatingReverseBiased
